import Mathlib

/-!
# Easy-plane magnetic layer under a perpendicular spin polariser: effective field and partial fractions for the start-up time

A uniformly magnetised layer with Gilbert damping carries a current spin-polarised along the film normal. In-plane anisotropy, applied field and thermal fluctuations are absent. Mx is the saturation magnetisation, m0 the vacuum permeability μ₀, kk the interface anisotropy energy per area, dd the thickness, and z the normal component of the unit magnetisation. The energy density is taken as (m0·Mx²/2 − kk/dd)·z². The effective magnetisation Meff = Mx − 2·kk/(m0·Mx·dd) is positive for an easy plane.

The symbol cc is the ratio σ/(α·ω₀), with σ the spin-torque rate (proportional to the current), α the damping constant, ω₀ = γ·m0·Meff, and γ the magnitude of the gyromagnetic ratio. The equation of motion, not proved here, makes dz/dt proportional to (1 − z²)(cc − z). For 0 < cc < 1, steady precession has z = cc, and the start-up time is proportional to an integral of 1/((1 − z²)(cc − z)) over z.
-/

open Real

namespace EasyPlaneMagneticLayerUnderA

/-- For positive Mx, m0, kk and dd, the normal effective field, defined as minus the derivative of the energy density with respect to z divided by m0·Mx, equals −Meff·z, where Meff = Mx − 2·kk/(m0·Mx·dd). -/
theorem effective_field_from_energy_density (Mx m0 kk dd z : ℝ) (hMx : 0 < Mx) (hm0 : 0 < m0) (hkk : 0 < kk) (hdd : 0 < dd) :
    (-deriv (fun z ↦ (m0 * Mx ^ 2 / 2 - kk / dd) * z ^ 2) z) / (m0 * Mx) = (-(Mx - 2 * kk / (m0 * Mx * dd))) * z := by
  have hder : HasDerivAt (fun z ↦ (m0 * Mx ^ 2 / 2 - kk / dd) * z ^ 2) _ z :=
    ((hasDerivAt_id' _).fun_pow 2).const_mul (m0 * Mx ^ 2 / 2 - kk / dd)
  rw [hder.deriv]
  field_simp
  ring

/-- For cc > 0 and nonzero denominators, the start-up time integrand 1/((1 − z²)(cc − z)) equals the sum of the partial fractions −1/(2(1 − cc)(1 − z)), 1/(2(1 + cc)(1 + z)) and 1/((1 − cc²)(cc − z)). -/
theorem startup_time_integrand_partial_fractions (z cc : ℝ) (hcc : 0 < cc) (hne : (1 - z ^ 2) * (cc - z) ≠ 0)
    (hne1 : 2 * (1 - cc) * (1 - z) ≠ 0) (hne2 : 2 * (1 + cc) * (1 + z) ≠ 0)
    (hne3 : (1 - cc ^ 2) * (cc - z) ≠ 0) :
    1 / ((1 - z ^ 2) * (cc - z)) = (-1) / (2 * (1 - cc) * (1 - z)) + 1 / (2 * (1 + cc) * (1 + z)) + 1 / ((1 - cc ^ 2) * (cc - z)) := by
  grind

end EasyPlaneMagneticLayerUnderA
